import Mathlib

/-!
# Energy of a body with two coupled variables and a model polarizable film

A uniform body has an energy U(x₁, x₂) and exchanges x₁ and x₂ with large reservoirs. A11 = ∂²U/∂x₁², A22 = ∂²U/∂x₂² and A12 = ∂²U/∂x₁∂x₂ are taken at equilibrium, with A11 and A22 positive; d1 and d2 are small displacements of x₁ and x₂.

The example is a polarizable oxide film with entropy per volume ss and polarization pp along the film normal. Its energy density, without the field term ε₀E²/2, is assumed to be c0·Tr·exp((ss + a·pp²/2)/c0) − a·T0·pp²/2 + b·pp⁴/4. Here c0 is the heat capacity per volume at constant polarization, Tr is the temperature at ss = pp = 0, and a, b and T0 are the positive constants in the field E = a(Ts − T0)pp + b·pp³. Ts = Tr·exp((ss + a·pp²/2)/c0) is the temperature.
-/

open Real

namespace EnergyOfABodyWithTwo

/-- The quadratic form in the displacements, which is twice the second-order energy change, equals A22 times the square of d2 + A12·d1/A22, plus (A11 − A12²/A22)·d1². -/
theorem energy_quadratic_form_complete_square (A11 A22 A12 d1 d2 : ℝ) (hA11 : 0 < A11) (hA22 : 0 < A22) :
    A11 * d1 ^ 2 + 2 * A12 * d1 * d2 + A22 * d2 ^ 2 = A22 * (d2 + A12 * d1 / A22) ^ 2 + (A11 - A12 ^ 2 / A22) * d1 ^ 2 := by
  field_simp
  ring

/-- The derivative of the film's model energy density with respect to entropy per volume, at fixed polarization, equals the temperature expression Ts. -/
theorem deriv_film_energy_entropy_eq_temperature (ss pp Tr c0 a b T0 Ts : ℝ) (hTr : 0 < Tr) (hc0 : 0 < c0) (ha : 0 < a) (hb : 0 < b)
    (hT0 : 0 < T0) (eTs : Ts = Tr * exp ((ss + a * pp ^ 2 / 2) / c0)) :
    deriv (fun ss ↦ c0 * Tr * exp ((ss + a * pp ^ 2 / 2) / c0) - a * T0 * pp ^ 2 / 2 + b * pp ^ 4 / 4) ss = Ts := by
  subst eTs
  have hder : HasDerivAt (fun ss ↦ c0 * Tr * exp ((ss + a * pp ^ 2 / 2) / c0) - a * T0 * pp ^ 2 / 2 + b * pp ^ 4 / 4) _ ss :=
    (((((hasDerivAt_id' _).add_const (a * pp ^ 2 / 2)).div_const c0).exp.const_mul (c0 * Tr)).sub_const (a * T0 * pp ^ 2 / 2)).add_const (b * pp ^ 4 / 4)
  rw [hder.deriv]
  field_simp

end EnergyOfABodyWithTwo
